import Mathlib

/-!
# Heat flow through a via and the surrounding silicon

A metal via runs along z through a silicon cell of length L, from z = −L/2 to z = L/2, with a liner between the two materials. A steady heat flow Q enters the silicon at z = −L/2 and leaves it at z = L/2. The end faces of via and liner and the side walls of the cell are adiabatic. There are no heat sources, and conductivities are constant. Via and silicon each have one temperature at each z, measured from their common value at z = 0. The liner conducts only radially.

K1 and K2 are conductivity times cross-sectional area for via and silicon; K0 is this product for solid silicon filling the whole cross-section. G is the liner's conductance per unit length of via. The temperature difference between via and silicon is proportional to sinh(z/s), with the length s = √(K1·K2/(G·(K1 + K2))).
-/

open Real

namespace HeatFlowThroughAViaAnd

/-- For the silicon temperature profile written here, the axial heat flow in the silicon at z = L/2 is Q. -/
theorem silicon_heat_flow_at_outlet (K1 K2 G L Q : ℝ) (hK1 : 0 < K1) (hK2 : 0 < K2) (hG : 0 < G) (hL : 0 < L) (hQ : 0 < Q) :
    (-K2) * deriv (fun z ↦ (-Q) * z / (K1 + K2) - K1 * (Q * √(K1 * K2 / (G * (K1 + K2))) * sinh (z / √(K1 * K2 / (G * (K1 + K2)))) / (K2 * cosh (L / (2 * √(K1 * K2 / (G * (K1 + K2))))))) / (K1 + K2)) (L / 2) = Q := by
  have hder : HasDerivAt (fun z ↦ (-Q) * z / (K1 + K2) - K1 * (Q * √(K1 * K2 / (G * (K1 + K2))) * sinh (z / √(K1 * K2 / (G * (K1 + K2)))) / (K2 * cosh (L / (2 * √(K1 * K2 / (G * (K1 + K2))))))) / (K1 + K2)) _ (L / 2) :=
    (((hasDerivAt_id' _).const_mul (-Q)).div_const (K1 + K2)).fun_sub ((((((hasDerivAt_id' _).div_const (√(K1 * K2 / (G * (K1 + K2))))).sinh.const_mul (Q * √(K1 * K2 / (G * (K1 + K2))))).div_const (K2 * cosh (L / (2 * √(K1 * K2 / (G * (K1 + K2))))))).const_mul K1).div_const (K1 + K2))
  rw [hder.deriv]
  field_simp
  ring

/-- For the same silicon temperature profile, the axial heat flow in the silicon at z = −L/2 is also Q. -/
theorem silicon_heat_flow_at_inlet (K1 K2 G L Q : ℝ) (hK1 : 0 < K1) (hK2 : 0 < K2) (hG : 0 < G) (hL : 0 < L) (hQ : 0 < Q) :
    (-K2) * deriv (fun z ↦ (-Q) * z / (K1 + K2) - K1 * (Q * √(K1 * K2 / (G * (K1 + K2))) * sinh (z / √(K1 * K2 / (G * (K1 + K2)))) / (K2 * cosh (L / (2 * √(K1 * K2 / (G * (K1 + K2))))))) / (K1 + K2)) ((-L) / 2) = Q := by
  have hder : HasDerivAt (fun z ↦ (-Q) * z / (K1 + K2) - K1 * (Q * √(K1 * K2 / (G * (K1 + K2))) * sinh (z / √(K1 * K2 / (G * (K1 + K2)))) / (K2 * cosh (L / (2 * √(K1 * K2 / (G * (K1 + K2))))))) / (K1 + K2)) _ ((-L) / 2) :=
    (((hasDerivAt_id' _).const_mul (-Q)).div_const (K1 + K2)).fun_sub ((((((hasDerivAt_id' _).div_const (√(K1 * K2 / (G * (K1 + K2))))).sinh.const_mul (Q * √(K1 * K2 / (G * (K1 + K2))))).div_const (K2 * cosh (L / (2 * √(K1 * K2 / (G * (K1 + K2))))))).const_mul K1).div_const (K1 + K2))
  rw [hder.deriv]
  simp only [Real.sinh_eq, Real.cosh_eq, Real.tanh_eq_sinh_div_cosh]
  field_simp
  ring

/-- For the via temperature profile written here, the axial heat flow in the via at position z is K1·Q/(K1 + K2) times 1 − cosh(z/s)/cosh(L/(2s)). -/
theorem via_heat_flow_eq (K1 K2 G L Q z s : ℝ) (hK1 : 0 < K1) (hK2 : 0 < K2) (hG : 0 < G) (hL : 0 < L)
    (hQ : 0 < Q) (es : s = √(K1 * K2 / (G * (K1 + K2)))) :
    (-K1) * deriv (fun z ↦ (-Q) * z / (K1 + K2) + K2 * (Q * √(K1 * K2 / (G * (K1 + K2))) * sinh (z / √(K1 * K2 / (G * (K1 + K2)))) / (K2 * cosh (L / (2 * √(K1 * K2 / (G * (K1 + K2))))))) / (K1 + K2)) z = K1 * Q / (K1 + K2) * (1 - cosh (z / s) / cosh (L / (2 * s))) := by
  subst es
  have hder : HasDerivAt (fun z ↦ (-Q) * z / (K1 + K2) + K2 * (Q * √(K1 * K2 / (G * (K1 + K2))) * sinh (z / √(K1 * K2 / (G * (K1 + K2)))) / (K2 * cosh (L / (2 * √(K1 * K2 / (G * (K1 + K2))))))) / (K1 + K2)) _ z :=
    (((hasDerivAt_id' _).const_mul (-Q)).div_const (K1 + K2)).fun_add ((((((hasDerivAt_id' _).div_const (√(K1 * K2 / (G * (K1 + K2))))).sinh.const_mul (Q * √(K1 * K2 / (G * (K1 + K2))))).div_const (K2 * cosh (L / (2 * √(K1 * K2 / (G * (K1 + K2))))))).const_mul K2).div_const (K1 + K2))
  rw [hder.deriv]
  field_simp
  ring

/-- Consider the drop in resistance between the silicon end faces from L/K2 (perfectly insulating liner) to L/(K1 + K2) (perfectly conducting liner). If a cell whose resistance equals the solid-silicon value L/K0 misses the fraction K2·(K1 + K2 − K0)/(K1·K0) of this drop, the fraction it attains is (K1 + K2)·(K0 − K2)/(K1·K0). -/
theorem one_sub_break_even_loss_fraction (K1 K2 K0 : ℝ) (hK1 : 0 < K1) (hK2 : 0 < K2) (hK0 : 0 < K0) :
    1 - K2 * (K1 + K2 - K0) / (K1 * K0) = (K1 + K2) * (K0 - K2) / (K1 * K0) := by
  field_simp
  ring

end HeatFlowThroughAViaAnd
